import Mathlib

/-!
# Van der Waals and Redlich–Kwong fluids: energy, heat capacity and pressure

A pure, homogeneous fluid has temperature T, and r is the gas constant. Energies, entropies, heat capacities and volumes are molar. Residual means the fluid's value minus that of the ideal gas at the same temperature and volume.

The van der Waals fluid has volume v = b + d, positive constants a and b, and pressure Pw = rT/(v − b) − a/v². Its ideal-gas reference has constant heat capacity cid at constant volume, and energy u0 and entropy s0 at temperature T0 and volume v0.

The Redlich–Kwong fluid has volume y = B + d, positive constants A and B, and pressure rT/(y − B) − A/(√T·y(y + B)). Its residual heat capacity at constant volume is cR = 3A/(4B·T^(3/2))·ln(1 + B/y).

In each fluid, d is the excess of the volume over b or B.
-/

open Real

namespace VanDerWaalsAndRedlichKwong

/-- For the van der Waals fluid, the derivative of the residual energy −a/v with respect to volume equals T times the temperature derivative of the pressure at constant volume, minus the pressure. -/
theorem van_der_waals_residual_energy_volume_derivative (T d a b r v Pw : ℝ) (hT : 0 < T) (hd : 0 < d) (ha : 0 < a) (hb : 0 < b) (hr : 0 < r)
    (hne : v - b ≠ 0) (hne1 : b + d - b ≠ 0) (ev : v = b + d)
    (ePw : Pw = r * T / (v - b) - a / v ^ 2) :
    deriv (fun d ↦ (-a) / (b + d)) d = T * deriv (fun T ↦ r * T / (b + d - b) - a / (b + d) ^ 2) T - Pw := by
  subst ePw ev
  have hder1 : HasDerivAt (fun d ↦ (-a) / (b + d)) _ d :=
    (hasDerivAt_const _ (-a)).fun_div ((hasDerivAt_id' _).const_add b) (by positivity)
  have hder2 : HasDerivAt (fun T ↦ r * T / (b + d - b) - a / (b + d) ^ 2) _ T :=
    (((hasDerivAt_id' _).const_mul r).div_const (b + d - b)).sub_const (a / (b + d) ^ 2)
  rw [hder1.deriv, hder2.deriv]
  ring

/-- For the Redlich–Kwong fluid, the derivative of the residual energy −3A/(2B√T)·ln(1 + B/y) with respect to temperature at constant volume is the residual heat capacity cR. -/
theorem redlich_kwong_residual_heat_capacity_from_energy (T d A B y cR : ℝ) (hT : 0 < T) (hd : 0 < d) (hA : 0 < A) (hB : 0 < B) (ey : y = B + d)
    (ecR : cR = 3 * A / (4 * B * (√T) ^ 3) * log (1 + B / y)) :
    deriv (fun T ↦ (-3) * A / (2 * B * √T) * log (1 + B / (B + d))) T = cR := by
  subst ecR ey
  have hder : HasDerivAt (fun T ↦ (-3) * A / (2 * B * √T) * log (1 + B / (B + d))) _ T :=
    ((hasDerivAt_const _ ((-3) * A)).fun_div (((hasDerivAt_id' _).sqrt (by positivity)).const_mul (2 * B)) (by positivity)).mul_const (log (1 + B / (B + d)))
  rw [hder.deriv]
  field_simp
  ring

/-- Minus the derivative of the van der Waals fluid's full Helmholtz energy with respect to volume at constant temperature is the van der Waals pressure. -/
theorem van_der_waals_pressure_from_helmholtz_energy (T d a b r cid T0 v0 u0 s0 v Pw : ℝ) (hT : 0 < T) (hd : 0 < d) (ha : 0 < a) (hb : 0 < b)
    (hr : 0 < r) (hcid : 0 < cid) (hT0 : 0 < T0) (hv0 : 0 < v0) (hu0 : 0 < u0) (hs0 : 0 < s0)
    (hne : v - b ≠ 0) (ev : v = b + d) (ePw : Pw = r * T / (v - b) - a / v ^ 2) :
    -deriv (fun d ↦ u0 + cid * (T - T0) - T * (s0 + cid * log (T / T0) + r * log ((b + d - b) / v0)) - a / (b + d)) d = Pw := by
  subst ePw ev
  have hder : HasDerivAt (fun d ↦ u0 + cid * (T - T0) - T * (s0 + cid * log (T / T0) + r * log ((b + d - b) / v0)) - a / (b + d)) _ d :=
    (((((((((hasDerivAt_id' _).const_add b).sub_const b).div_const v0).log (by positivity)).const_mul r).const_add (s0 + cid * log (T / T0))).const_mul T).const_sub (u0 + cid * (T - T0))).fun_sub ((hasDerivAt_const _ a).fun_div ((hasDerivAt_id' _).const_add b) (by positivity))
  rw [hder.deriv]
  field_simp
  ring

end VanDerWaalsAndRedlichKwong
